import Mathlib

/-!
# Matching two temperature laws for a high-pressure rate constant

Two forms of a high-pressure rate constant are compared, both assumed valid at all temperatures T > 0. The first is the Arrhenius form A·exp(−Eₐ/(k_B·T)), with prefactor A > 0 and activation energy Eₐ > 0. The second, A·e⁻¹·(T/T₀)·exp(−(Eₐ − k_B·T₀)/(k_B·T)), is constructed to match the first in value and logarithmic slope at a reference temperature T₀.

In the theorems, ae is Eₐ, tau is the thermal energy k_B·T₀, b is β = 1/(k_B·T), and x is T/T₀; log is the natural logarithm. The logarithm of the second form divided by A is −1 − log(b·tau) − b·(ae − tau), which is differentiated with respect to b. The ratio of the second form to the first is r = x·exp(1/x − 1), whose logarithm log x + 1/x − 1 is differentiated with respect to x.
-/

open Real

namespace MatchingTwoTemperatureLawsForA

/-- At the reference temperature, where β = 1/(k_B·T₀), the derivative with respect to β of the logarithm of the second form divided by A equals −Eₐ, the slope of the Arrhenius form. -/
theorem second_form_log_slope_at_reference_eq_neg_activation_energy (tau ae : ℝ) (htau : 0 < tau) (hae : 0 < ae) :
    deriv (fun b ↦ (-1) - log (b * tau) - b * (ae - tau)) (1 / tau) = -ae := by
  have hder : HasDerivAt (fun b ↦ (-1) - log (b * tau) - b * (ae - tau)) _ (1 / tau) :=
    ((((hasDerivAt_id' _).mul_const tau).log (by positivity)).const_sub (-1)).fun_sub ((hasDerivAt_id' _).mul_const (ae - tau))
  rw [hder.deriv]
  field_simp
  ring

/-- For x = T/T₀ > 0, the logarithm of the ratio r of the second form to the Arrhenius form has the derivative d(ln r)/dx = (x − 1)/x². -/
theorem deriv_log_rate_ratio_wrt_reduced_temperature (x : ℝ) (hx : 0 < x) :
    deriv (fun x ↦ log x + 1 / x - 1) x = (x - 1) / x ^ 2 := by
  have hder : HasDerivAt (fun x ↦ log x + 1 / x - 1) _ x :=
    (((hasDerivAt_id' _).log (by positivity)).fun_add ((hasDerivAt_const _ 1).fun_div (hasDerivAt_id' _) (by positivity))).sub_const 1
  rw [hder.deriv]
  field_simp
  ring

end MatchingTwoTemperatureLawsForA
